import Mathlib

/-!
# Critical thickness of a coherent film for misfit dislocations

An uncapped coherent film with biaxial misfit strain of magnitude ff reaches its critical thickness h when misfit stress can advance a threading dislocation. The premises are one isotropic elastic medium (shear modulus m, Poisson's ratio nn), no lattice friction and no surface-step energy. Balancing work against line energy gives h/b = K(1+ln(h/b)), where b is the Burgers length, K = g/(8π·ff·cos λ) and g = (1−nn·cb)/(1+nn). Here cb = cos²β, β is the angle between Burgers vector and dislocation line, and λ is the angle between Burgers vector and the in-plane normal to the line. With y = h/b, the balance reads K = y/(1+ln y). With v = 1+ln(h/b), it reads ln K = v−1−ln v. The local exponent is p = −d(ln h)/d(ln ff) = d(ln(h/b))/d(ln K). In the theorems, log is the natural logarithm.
-/

open Real

namespace CriticalThicknessOfACoherentFilm

/-- With Lamé constant 2m·nn/(1−2nn), in-plane strains ff and normal strain −2nn·ff/(1−nn), the in-plane stress from Hooke's law equals 2m·ff·(1+nn)/(1−nn). -/
theorem biaxial_film_stress_from_hooke_law (m ff nn : ℝ) (hm : 0 < m) (hff : 0 < ff) (hnn : 0 < nn) (hne : 1 - 2 * nn ≠ 0)
    (hne1 : 1 - nn ≠ 0) :
    2 * m * nn / (1 - 2 * nn) * (2 * ff - 2 * nn * ff / (1 - nn)) + 2 * m * ff = 2 * m * ff * (1 + nn) / (1 - nn) := by
  field_simp
  ring

/-- The local exponent p, written as the derivative of ln(h/b) = v−1 divided by that of ln K = v−1−ln v, both with respect to v, equals 1 + 1/(v−1) for v > 0 and v ≠ 1. -/
theorem local_exponent_as_ratio_of_derivatives (v : ℝ) (hv : 0 < v) (hne : deriv (fun v ↦ v - 1 - log v) v ≠ 0) (hne1 : v - 1 ≠ 0) :
    deriv (fun v ↦ v - 1) v / deriv (fun v ↦ v - 1 - log v) v = 1 + 1 / (v - 1) := by
  have hder1 : HasDerivAt (fun v ↦ v - 1) _ v :=
    (hasDerivAt_id' _).sub_const 1
  have hder2 : HasDerivAt (fun v ↦ v - 1 - log v) _ v :=
    ((hasDerivAt_id' _).sub_const 1).fun_sub ((hasDerivAt_id' _).log (by positivity))
  rw [hder1.deriv, hder2.deriv]
  field_simp
  ring

/-- The derivative of the factor g with respect to Poisson's ratio is −(1+cb) at nn = 0. -/
theorem g_slope_at_poisson_ratio_zero (cb : ℝ) (hcb : 0 < cb) :
    deriv (fun nn ↦ (1 - nn * cb) / (1 + nn)) 0 = -(1 + cb) := by
  have hder : HasDerivAt (fun nn ↦ (1 - nn * cb) / (1 + nn)) _ 0 :=
    (((hasDerivAt_id' _).mul_const cb).const_sub 1).fun_div ((hasDerivAt_id' _).const_add 1) (by positivity)
  rw [hder.deriv]
  ring

/-- At Poisson's ratio 1/2, the factor g equals (2−cb)/3. -/
theorem g_value_at_poisson_ratio_half (cb : ℝ) (hcb : 0 < cb) :
    (1 - 1 / 2 * cb) / (1 + 1 / 2) = (2 - cb) / 3 := by
  ring

/-- The derivative of the factor g with respect to Poisson's ratio is −4(1+cb)/9 at nn = 1/2. -/
theorem g_slope_at_poisson_ratio_half (cb : ℝ) (hcb : 0 < cb) :
    deriv (fun nn ↦ (1 - nn * cb) / (1 + nn)) (1 / 2) = (-4) * (1 + cb) / 9 := by
  have hder : HasDerivAt (fun nn ↦ (1 - nn * cb) / (1 + nn)) _ (1 / 2) :=
    (((hasDerivAt_id' _).mul_const cb).const_sub 1).fun_div ((hasDerivAt_id' _).const_add 1) (by positivity)
  rw [hder.deriv]
  ring

/-- The linear approximations of g about nn = 0 and about nn = 1/2, namely 1 − (1+cb)·nn and (2−cb)/3 + (4/9)(1+cb)(1/2−nn), take the same value at nn = 1/5. -/
theorem linear_forms_of_g_meet_at_poisson_ratio_one_fifth (cb : ℝ) (hcb : 0 < cb) :
    1 - (1 + cb) / 5 = (2 - cb) / 3 + 4 * (1 + cb) / 9 * (1 / 2 - 1 / 5) := by
  ring

end CriticalThicknessOfACoherentFilm
